import Mathlib

/-!
# Error propagation and bandwidth in a bond-charge Hubbard model fitted to the gaps of H₂⁺, H₂⁻ and H₂

A Hubbard model with one orthonormal orbital per atom has hopping t, bond-charge term X and on-site repulsion U, all independent of electron number. They are inferred from three gaps at one bond length: d1 and d3, the bonding–antibonding gaps of H₂⁺ and H₂⁻, and jj, the triplet's height above the lowest singlet of H₂. The model's relations are taken as premises: t = d1/2 (named tf), X = (d1−d3)/4 (named Xf) and U = (d1+d3)²/(4·jj)−jj. Af denotes (d1+d3)/(2·jj).

Errors in the gaps are independent and propagated to first order; d1 and d3 each have standard deviation ss, and jj has standard deviation sj.

On a simple cubic lattice with zs neighbours and n electrons per site, the bandwidth in a uniform, unpaired, paramagnetic mean field is taken as 2·zs·(t−nX).
-/

open Real

namespace ErrorPropagationAndBandwidthInA

/-- The derivative of the inferred on-site repulsion U with respect to the H₂⁺ gap d1, at fixed d3 and jj, equals Af. -/
theorem repulsion_deriv_wrt_cation_gap (d1 d3 jj Af : ℝ) (hd1 : 0 < d1) (hd3 : 0 < d3) (hjj : 0 < jj)
    (eAf : Af = (d1 + d3) / (2 * jj)) :
    deriv (fun d1 ↦ (d1 + d3) ^ 2 / (4 * jj) - jj) d1 = Af := by
  subst eAf
  have hder : HasDerivAt (fun d1 ↦ (d1 + d3) ^ 2 / (4 * jj) - jj) _ d1 :=
    ((((hasDerivAt_id' _).add_const d3).fun_pow 2).div_const (4 * jj)).sub_const jj
  rw [hder.deriv]
  ring

/-- The derivative of the inferred on-site repulsion U with respect to the singlet–triplet gap jj, at fixed d1 and d3, equals −(1 + Af²). -/
theorem repulsion_deriv_wrt_singlet_triplet_gap (d1 d3 jj Af : ℝ) (hd1 : 0 < d1) (hd3 : 0 < d3) (hjj : 0 < jj)
    (eAf : Af = (d1 + d3) / (2 * jj)) :
    deriv (fun jj ↦ (d1 + d3) ^ 2 / (4 * jj) - jj) jj = -(1 + Af ^ 2) := by
  subst eAf
  have hder : HasDerivAt (fun jj ↦ (d1 + d3) ^ 2 / (4 * jj) - jj) _ jj :=
    ((hasDerivAt_const _ ((d1 + d3) ^ 2)).fun_div ((hasDerivAt_id' _).const_mul 4) (by positivity)).fun_sub (hasDerivAt_id' _)
  rw [hder.deriv]
  ring

/-- The variance of the bond-charge term X, propagated from independent errors of standard deviation ss in d1 and d3, equals ss²/8. -/
theorem bond_charge_propagated_variance (d1 d3 ss : ℝ) (hd1 : 0 < d1) (hd3 : 0 < d3) (hss : 0 < ss) :
    ((deriv (fun d1 ↦ (d1 - d3) / 4) d1) ^ 2 + (deriv (fun d3 ↦ (d1 - d3) / 4) d3) ^ 2) * ss ^ 2 = ss ^ 2 / 8 := by
  have hder1 : HasDerivAt (fun d1 ↦ (d1 - d3) / 4) _ d1 :=
    ((hasDerivAt_id' _).sub_const d3).div_const 4
  have hder2 : HasDerivAt (fun d3 ↦ (d1 - d3) / 4) _ d3 :=
    ((hasDerivAt_id' _).const_sub d1).div_const 4
  rw [hder1.deriv, hder2.deriv]
  ring

/-- The variance of U, propagated to first order from independent errors in d1, d3 and jj, equals 2·Af²·ss² + (1 + Af²)²·sj². -/
theorem repulsion_first_order_variance (d1 d3 jj ss sj Af : ℝ) (hd1 : 0 < d1) (hd3 : 0 < d3) (hjj : 0 < jj) (hss : 0 < ss)
    (hsj : 0 < sj) (eAf : Af = (d1 + d3) / (2 * jj)) :
    ((deriv (fun d1 ↦ (d1 + d3) ^ 2 / (4 * jj) - jj) d1) ^ 2 + (deriv (fun d3 ↦ (d1 + d3) ^ 2 / (4 * jj) - jj) d3) ^ 2) * ss ^ 2 + (deriv (fun jj ↦ (d1 + d3) ^ 2 / (4 * jj) - jj) jj) ^ 2 * sj ^ 2 = 2 * Af ^ 2 * ss ^ 2 + (1 + Af ^ 2) ^ 2 * sj ^ 2 := by
  subst eAf
  have hder1 : HasDerivAt (fun d1 ↦ (d1 + d3) ^ 2 / (4 * jj) - jj) _ d1 :=
    ((((hasDerivAt_id' _).add_const d3).fun_pow 2).div_const (4 * jj)).sub_const jj
  have hder2 : HasDerivAt (fun d3 ↦ (d1 + d3) ^ 2 / (4 * jj) - jj) _ d3 :=
    ((((hasDerivAt_id' _).const_add d1).fun_pow 2).div_const (4 * jj)).sub_const jj
  have hder3 : HasDerivAt (fun jj ↦ (d1 + d3) ^ 2 / (4 * jj) - jj) _ jj :=
    ((hasDerivAt_const _ ((d1 + d3) ^ 2)).fun_div ((hasDerivAt_id' _).const_mul 4) (by positivity)).fun_sub (hasDerivAt_id' _)
  rw [hder1.deriv, hder2.deriv, hder3.deriv]
  ring

/-- The sum (∂U/∂d1)(∂X/∂d1) + (∂U/∂d3)(∂X/∂d3) is zero. This sum, multiplied by ss², is the first-order covariance of U and X. -/
theorem repulsion_bond_charge_covariance_terms_cancel (d1 d3 jj : ℝ) (hd1 : 0 < d1) (hd3 : 0 < d3) (hjj : 0 < jj) :
    deriv (fun d1 ↦ (d1 + d3) ^ 2 / (4 * jj) - jj) d1 * deriv (fun d1 ↦ (d1 - d3) / 4) d1 + deriv (fun d3 ↦ (d1 + d3) ^ 2 / (4 * jj) - jj) d3 * deriv (fun d3 ↦ (d1 - d3) / 4) d3 = 0 := by
  have hder1 : HasDerivAt (fun d1 ↦ (d1 + d3) ^ 2 / (4 * jj) - jj) _ d1 :=
    ((((hasDerivAt_id' _).add_const d3).fun_pow 2).div_const (4 * jj)).sub_const jj
  have hder2 : HasDerivAt (fun d1 ↦ (d1 - d3) / 4) _ d1 :=
    ((hasDerivAt_id' _).sub_const d3).div_const 4
  have hder3 : HasDerivAt (fun d3 ↦ (d1 + d3) ^ 2 / (4 * jj) - jj) _ d3 :=
    ((((hasDerivAt_id' _).const_add d1).fun_pow 2).div_const (4 * jj)).sub_const jj
  have hder4 : HasDerivAt (fun d3 ↦ (d1 - d3) / 4) _ d3 :=
    ((hasDerivAt_id' _).const_sub d1).div_const 4
  rw [hder1.deriv, hder2.deriv, hder3.deriv, hder4.deriv]
  ring

/-- With the inferred t and X, the mean-field bandwidth expression for the full band (n = 2), 2·zs·(tf − 2·Xf), equals the number of neighbours zs times the H₂⁻ gap d3. -/
theorem full_band_width_eq_neighbours_mul_anion_gap (d1 d3 zs Xf tf : ℝ) (hd1 : 0 < d1) (hd3 : 0 < d3) (hzs : 0 < zs)
    (eXf : Xf = (d1 - d3) / 4) (etf : tf = d1 / 2) :
    2 * zs * (tf - 2 * Xf) = zs * d3 := by
  subst etf eXf
  ring

end ErrorPropagationAndBandwidthInA
